import Mathlib

/-!
# Relative humidity and temperature tolerance of a room

Room air holds water vapour, which is treated as an ideal gas; the liquid's molar volume is neglected. Ts is the absolute temperature and Rs the molar gas constant.

At pressure ps, gv and hv are the molar Gibbs energy and enthalpy of vapour minus those of liquid. As is hv extrapolated to Ts = 0, Cs the constant molar heat capacity difference (vapour minus liquid), and Bs + Cs the molar entropy difference at unit temperature and pressure. Saturation means gv = 0.

For the humidity, the molar latent heat of vaporisation Ls is constant. The relative humidity, a fraction, is r1 at the set point T1 and rh at Ts for fixed vapour pressure. A humidity band around r1 has half-width es·r1, and al = Rs·T1/Ls.
-/

open Real

namespace RelativeHumidityAndTemperatureToleranceOf

/-- For positive As, Bs and Cs, the logarithm of the saturation pressure has the temperature derivative hv/(Rs·Ts²). -/
theorem log_saturation_pressure_slope_eq_enthalpy_div (Ts ps As Bs Cs Rs gv hv : ℝ) (hTs : 0 < Ts) (hps : 0 < ps) (hAs : 0 < As) (hBs : 0 < Bs)
    (hCs : 0 < Cs) (hRs : 0 < Rs)
    (egv : gv = As - Bs * Ts - Cs * Ts * log Ts + Rs * Ts * log ps)
    (ehv : hv = gv - Ts * deriv (fun Ts ↦ As - Bs * Ts - Cs * Ts * log Ts + Rs * Ts * log ps) Ts) :
    deriv (fun Ts ↦ ((-As) + Bs * Ts + Cs * Ts * log Ts) / (Rs * Ts)) Ts = hv / (Rs * Ts ^ 2) := by
  subst ehv egv
  have hder1 : HasDerivAt (fun Ts ↦ ((-As) + Bs * Ts + Cs * Ts * log Ts) / (Rs * Ts)) _ Ts :=
    ((((hasDerivAt_id' _).const_mul Bs).const_add (-As)).fun_add (((hasDerivAt_id' _).const_mul Cs).fun_mul ((hasDerivAt_id' _).log (by positivity)))).fun_div ((hasDerivAt_id' _).const_mul Rs) (by positivity)
  have hder2 : HasDerivAt (fun Ts ↦ As - Bs * Ts - Cs * Ts * log Ts + Rs * Ts * log ps) _ Ts :=
    ((((hasDerivAt_id' _).const_mul Bs).const_sub As).fun_sub (((hasDerivAt_id' _).const_mul Cs).fun_mul ((hasDerivAt_id' _).log (by positivity)))).fun_add (((hasDerivAt_id' _).const_mul Rs).mul_const (log ps))
  rw [hder1.deriv, hder2.deriv]
  field_simp
  ring

/-- With the vapour pressure fixed, the logarithm of the relative humidity has the temperature derivative −Ls/(Rs·Ts²). -/
theorem log_humidity_slope_at_fixed_vapour_pressure (Ts T1 Rs Ls r1 : ℝ) (hTs : 0 < Ts) (hT1 : 0 < T1) (hRs : 0 < Rs) (hLs : 0 < Ls)
    (hr1 : 0 < r1) :
    deriv (fun Ts ↦ log (r1 * exp (Ls / Rs * (1 / Ts - 1 / T1)))) Ts = (-Ls) / (Rs * Ts ^ 2) := by
  have hder : HasDerivAt (fun Ts ↦ log (r1 * exp (Ls / Rs * (1 / Ts - 1 / T1)))) _ Ts :=
    (((((hasDerivAt_const _ 1).fun_div (hasDerivAt_id' _) (by positivity)).sub_const (1 / T1)).const_mul (Ls / Rs)).exp.const_mul r1).log (by positivity)
  rw [hder.deriv]
  field_simp
  ring

/-- With the vapour pressure fixed, the relative humidity itself has the temperature derivative −rh·Ls/(Rs·Ts²). -/
theorem humidity_slope_at_fixed_vapour_pressure (Ts T1 Rs Ls r1 rh : ℝ) (hTs : 0 < Ts) (hT1 : 0 < T1) (hRs : 0 < Rs) (hLs : 0 < Ls)
    (hr1 : 0 < r1) (erh : rh = r1 * exp (Ls / Rs * (1 / Ts - 1 / T1))) :
    deriv (fun Ts ↦ r1 * exp (Ls / Rs * (1 / Ts - 1 / T1))) Ts = (-rh) * Ls / (Rs * Ts ^ 2) := by
  subst erh
  have hder : HasDerivAt (fun Ts ↦ r1 * exp (Ls / Rs * (1 / Ts - 1 / T1))) _ Ts :=
    ((((hasDerivAt_const _ 1).fun_div (hasDerivAt_id' _) (by positivity)).sub_const (1 / T1)).const_mul (Ls / Rs)).exp.const_mul r1
  rw [hder.deriv]
  ring

/-- When the vapour pressure is proportional to the absolute temperature, as at fixed vapour density, the logarithm of the relative humidity has the temperature derivative −(Ls − Rs·Ts)/(Rs·Ts²). -/
theorem log_humidity_slope_at_fixed_vapour_density (Ts T1 Rs Ls r1 : ℝ) (hTs : 0 < Ts) (hT1 : 0 < T1) (hRs : 0 < Rs) (hLs : 0 < Ls)
    (hr1 : 0 < r1) :
    deriv (fun Ts ↦ log (r1 * exp (Ls / Rs * (1 / Ts - 1 / T1)) * Ts / T1)) Ts = (-(Ls - Rs * Ts)) / (Rs * Ts ^ 2) := by
  have hder : HasDerivAt (fun Ts ↦ log (r1 * exp (Ls / Rs * (1 / Ts - 1 / T1)) * Ts / T1)) _ Ts :=
    (((((((hasDerivAt_const _ 1).fun_div (hasDerivAt_id' _) (by positivity)).sub_const (1 / T1)).const_mul (Ls / Rs)).exp.const_mul r1).fun_mul (hasDerivAt_id' _)).div_const T1).log (by positivity)
  rw [hder.deriv]
  field_simp
  ring

/-- The permitted cooling divided by the set-point temperature has the derivative al with respect to es at es = 0. -/
theorem relative_cooling_tolerance_slope_at_zero_band (al : ℝ) (hal : 0 < al) (hne : 1 + al * log (1 + 0) ≠ 0) :
    deriv (fun es ↦ al * log (1 + es) / (1 + al * log (1 + es))) 0 = al := by
  have hder : HasDerivAt (fun es ↦ al * log (1 + es) / (1 + al * log (1 + es))) _ 0 :=
    ((((hasDerivAt_id' _).const_add 1).log (by positivity)).const_mul al).fun_div (((((hasDerivAt_id' _).const_add 1).log (by positivity)).const_mul al).const_add 1) (by positivity)
  rw [hder.deriv]
  norm_num

/-- The permitted warming divided by the set-point temperature has the derivative al with respect to es at es = 0. -/
theorem relative_warming_tolerance_slope_at_zero_band (al : ℝ) (hal : 0 < al) (hne : 1 + al * log (1 - 0) ≠ 0) :
    deriv (fun es ↦ (-al) * log (1 - es) / (1 + al * log (1 - es))) 0 = al := by
  have hder : HasDerivAt (fun es ↦ (-al) * log (1 - es) / (1 + al * log (1 - es))) _ 0 :=
    ((((hasDerivAt_id' _).const_sub 1).log (by positivity)).const_mul (-al)).fun_div (((((hasDerivAt_id' _).const_sub 1).log (by positivity)).const_mul al).const_add 1) (by positivity)
  rw [hder.deriv]
  norm_num

end RelativeHumidityAndTemperatureToleranceOf
